import Mathlib

/-!
# Aluminium loss at an alkaline cathode

An aluminium cathode lies under an electrolyte layer. External electrons reduce water to hydrogen and OH⁻, and a film of solid Al(OH)₃ of constant amount covers the metal. At the surface the film is in equilibrium with the solution, [Al(OH)₄⁻] = Ks·[OH⁻], with Ks dimensionless. Both ions move by diffusion, with diffusivities a for aluminate and b for hydroxide, to a sink where their concentrations are zero. In the steady state, the yield y = Ks·a/(b + Ks·a) is the number of Al atoms lost per external electron.

For uneven current, the pad is a strip of width w between insulating walls, x is the position along this width, z the height above the pad and d the height of the sink. The electron flux into the pad is q·(1 + ½ cos(πx/w)), in moles per area and time, and q is its mean. The differentiated function of z is the OH⁻ concentration.
-/

open Real

namespace AluminiumLossAtAnAlkalineCathode

/-- The logarithmic derivative of the aluminium yield with respect to the equilibrium constant, d ln y/d ln Ks, equals 1 − y. -/
theorem log_sensitivity_of_yield_to_equilibrium_constant (Ks a b : ℝ) (hKs : 0 < Ks) (ha : 0 < a) (hb : 0 < b) :
    Ks * deriv (fun Ks ↦ log (Ks * a / (b + Ks * a))) Ks = 1 - Ks * a / (b + Ks * a) := by
  have hder : HasDerivAt (fun Ks ↦ log (Ks * a / (b + Ks * a))) _ Ks :=
    (((hasDerivAt_id' _).mul_const a).fun_div (((hasDerivAt_id' _).mul_const a).const_add b) (by positivity)).log (by positivity)
  rw [hder.deriv]
  field_simp

/-- For the given hydroxide concentration, and aluminate at Ks times that concentration, the combined diffusive flux of the two ions out of the pad at z = 0 equals the electron flux q·(1 + ½ cos(πx/w)). -/
theorem total_ion_flux_at_pad_eq_electron_flux (Ks a b x d q w : ℝ) (hKs : 0 < Ks) (ha : 0 < a) (hb : 0 < b) (hx : 0 < x) (hd : 0 < d)
    (hq : 0 < q) (hw : 0 < w) :
    (-(b + Ks * a)) * deriv (fun z ↦ q / (b + Ks * a) * (d - z + w / (2 * π) * cos (π * x / w) * sinh (π * (d - z) / w) / cosh (π * d / w))) 0 = q * (1 + cos (π * x / w) / 2) := by
  have hder : HasDerivAt (fun z ↦ q / (b + Ks * a) * (d - z + w / (2 * π) * cos (π * x / w) * sinh (π * (d - z) / w) / cosh (π * d / w))) _ 0 :=
    (((hasDerivAt_id' _).const_sub d).fun_add ((((((hasDerivAt_id' _).const_sub d).const_mul π).div_const w).sinh.const_mul (w / (2 * π) * cos (π * x / w))).div_const (cosh (π * d / w)))).const_mul (q / (b + Ks * a))
  rw [hder.deriv]
  field_simp
  ring

end AluminiumLossAtAnAlkalineCathode
